import Mathlib

/-!
# Sensitivity of the sliding threshold and stiffness inferred from the heating of a sliding Ag ball

A tool drives an Ag ball ultrasonically across a resting Au-finished Cu lead through a massless spring of stiffness s, under normal force P. The circular contact sticks or slides as a whole with Coulomb coefficient μ; ball inertia is neglected, and all frictional work heats two half-spaces. In periodic sliding, the mean interface temperature rise is linear in tool amplitude, vanishing at the threshold A₀ = μP/s.

Here As is the mean tool amplitude (zero-to-peak), ts the mean temperature-rise reading, bs the fitted slope of rise against amplitude, fs the frequency, and Qs the frictional power at As. The inferred slip amplitude at As is ts/bs, the threshold A₀ = As − ts/bs, and the stiffness s = Qs·bs/(4·fs·ts·A₀). Write ρ = (ts/bs)/A₀. The calibration factors gs and hs multiply all temperature readings and all amplitudes, respectively. All variables are positive, and A₀ ≠ 0.
-/

open Real

namespace SensitivityOfTheSlidingThresholdAnd

/-- The logarithmic sensitivity of the inferred sliding threshold to the fitted slope, bs·∂(ln A₀)/∂bs, equals ρ, the ratio of slip amplitude to threshold. -/
theorem threshold_log_sensitivity_to_slope (ts bs As : ℝ) (hts : 0 < ts) (hbs : 0 < bs) (hAs : 0 < As) (hne : As - ts / bs ≠ 0) :
    bs * deriv (fun bs ↦ log (As - ts / bs)) bs = ts / bs / (As - ts / bs) := by
  have hder : HasDerivAt (fun bs ↦ log (As - ts / bs)) _ bs :=
    (((hasDerivAt_const _ ts).fun_div (hasDerivAt_id' _) (by positivity)).const_sub As).log hne
  rw [hder.deriv]
  field_simp
  ring

/-- The logarithmic sensitivity of the inferred sliding threshold to the mean temperature rise, ts·∂(ln A₀)/∂ts, equals −ρ. -/
theorem threshold_log_sensitivity_to_mean_rise (ts bs As : ℝ) (hts : 0 < ts) (hbs : 0 < bs) (hAs : 0 < As) (hne : As - ts / bs ≠ 0) :
    ts * deriv (fun ts ↦ log (As - ts / bs)) ts = (-(ts / bs)) / (As - ts / bs) := by
  have hder : HasDerivAt (fun ts ↦ log (As - ts / bs)) _ ts :=
    (((hasDerivAt_id' _).div_const bs).const_sub As).log hne
  rw [hder.deriv]
  ring

/-- The logarithmic sensitivity of the inferred stiffness to the mean temperature rise, ts·∂(ln s)/∂ts, equals −(1 − ρ). -/
theorem stiffness_log_sensitivity_to_mean_rise (Qs fs ts bs As : ℝ) (hQs : 0 < Qs) (hfs : 0 < fs) (hts : 0 < ts) (hbs : 0 < bs)
    (hAs : 0 < As) (hne : 4 * fs * ts * (As - ts / bs) ≠ 0) (hne1 : As - ts / bs ≠ 0) :
    ts * deriv (fun ts ↦ log (Qs * bs / (4 * fs * ts * (As - ts / bs)))) ts = -(1 - ts / bs / (As - ts / bs)) := by
  have hder : HasDerivAt (fun ts ↦ log (Qs * bs / (4 * fs * ts * (As - ts / bs)))) _ ts :=
    ((hasDerivAt_const _ (Qs * bs)).fun_div (((hasDerivAt_id' _).const_mul (4 * fs)).fun_mul (((hasDerivAt_id' _).div_const bs).const_sub As)) hne).log (by positivity)
  rw [hder.deriv]
  grind

/-- Multiplying both the mean temperature rise and the fitted slope by the calibration factor gs leaves the inferred stiffness unchanged. -/
theorem stiffness_invariant_under_temperature_calibration (Qs fs gs ts bs As : ℝ) (hQs : 0 < Qs) (hfs : 0 < fs) (hgs : 0 < gs) (hts : 0 < ts)
    (hbs : 0 < bs) (hAs : 0 < As) (hne : 4 * fs * (gs * ts) * (As - gs * ts / (gs * bs)) ≠ 0)
    (hne1 : 4 * fs * ts * (As - ts / bs) ≠ 0) :
    Qs * (gs * bs) / (4 * fs * (gs * ts) * (As - gs * ts / (gs * bs))) = Qs * bs / (4 * fs * ts * (As - ts / bs)) := by
  field_simp

/-- Multiplying the mean tool amplitude by the calibration factor hs and dividing the fitted slope by hs divides the inferred stiffness by hs². -/
theorem stiffness_divided_by_square_of_amplitude_calibration (Qs fs hs ts bs As : ℝ) (hQs : 0 < Qs) (hfs : 0 < fs) (hhs : 0 < hs) (hts : 0 < ts)
    (hbs : 0 < bs) (hAs : 0 < As) (hne : 4 * fs * ts * (hs * As - ts / (bs / hs)) ≠ 0)
    (hne1 : 4 * fs * ts * (As - ts / bs) ≠ 0) :
    Qs * (bs / hs) / (4 * fs * ts * (hs * As - ts / (bs / hs))) = Qs * bs / (4 * fs * ts * (As - ts / bs)) / hs ^ 2 := by
  field_simp

end SensitivityOfTheSlidingThresholdAnd
